import Mathlib

/-!
# Open-shell coupling coefficients and the mean repulsion within an atomic shell

An open shell holds n electrons in d orthonormal spatial orbitals, with fractional occupation f = n/(2d). Its internal repulsion, averaged equally over Slater determinants built from the same orbitals, is f²(2aΣJ − bΣK), where ΣJ and ΣK sum the Coulomb and exchange integrals over all ordered orbital pairs, including equal orbitals.

The following expressions are taken as given. Averaging over all determinants (the configuration average) gives a = b = aav = 2d(n−1)/(n(2d−1)). The maximum-spin average (n≤d, d≥2) has a = d(n−1)/(n(d−1)) and b = 2a. For an atomic shell of angular momentum l, d = 2l+1, ΣJ = d²·FA and ΣK = d·FA + d²·TS. Here FA is the Slater integral F⁰, and TS is the sum over k>0 of the Slater integrals Fᵏ, each multiplied by the squared Wigner 3j symbol (l k l; 0 0 0).
-/

open Real

namespace OpenShellCouplingCoefficientsAndThe

/-- The coupling coefficient of the configuration average, aav = 2d(n−1)/(n(2d−1)), equals 1 − (2d−n)/(n(2d−1)). -/
theorem average_coupling_coefficient_eq_one_sub (d n aav : ℝ) (hd : 0 < d) (hn : 0 < n) (hne : n * (2 * d - 1) ≠ 0)
    (eaav : aav = 2 * d * (n - 1) / (n * (2 * d - 1))) :
    aav = 1 - (2 * d - n) / (n * (2 * d - 1)) := by
  subst eaav
  grind

/-- With the configuration-average coefficients and the atomic sums ΣJ and ΣK inserted, the repulsion within the shell equals the number of electron pairs, n(n−1)/2, times FA − (2l+1)/(4l+1)·TS. -/
theorem average_repulsion_in_slater_integrals (n l FA TS : ℝ) (hn : 0 < n) (hl : 0 < l) (hFA : 0 < FA) (hTS : 0 < TS)
    (hne : n * (2 * (2 * l + 1) - 1) ≠ 0) :
    (n / (2 * (2 * l + 1))) ^ 2 * (2 * (2 * l + 1) * (n - 1) / (n * (2 * (2 * l + 1) - 1))) * (2 * (2 * l + 1) ^ 2 * FA - ((2 * l + 1) * FA + (2 * l + 1) ^ 2 * TS)) = n * (n - 1) / 2 * (FA - (2 * l + 1) / (4 * l + 1) * TS) := by
  grind

/-- With the maximum-spin coefficients and the atomic sums ΣJ and ΣK inserted, the repulsion within a shell with l > 0 equals n(n−1)/2 times FA − (2l+1)/(2l)·TS. -/
theorem max_spin_repulsion_in_slater_integrals (n l FA TS : ℝ) (hn : 0 < n) (hl : 0 < l) (hFA : 0 < FA) (hTS : 0 < TS)
    (hne : n * (2 * l + 1 - 1) ≠ 0) :
    (n / (2 * (2 * l + 1))) ^ 2 * ((2 * l + 1) * (n - 1) / (n * (2 * l + 1 - 1))) * (2 * (2 * l + 1) ^ 2 * FA - 2 * ((2 * l + 1) * FA + (2 * l + 1) ^ 2 * TS)) = n * (n - 1) / 2 * (FA - (2 * l + 1) / (2 * l) * TS) := by
  field_simp
  ring

/-- For l > 0 and the same FA and TS in both, the repulsion per electron pair in the configuration average minus that in the maximum-spin average equals (2l+1)²/(2l(4l+1))·TS. -/
theorem average_minus_max_spin_repulsion_per_pair (l FA TS : ℝ) (hl : 0 < l) (hFA : 0 < FA) (hTS : 0 < TS) :
    FA - (2 * l + 1) / (4 * l + 1) * TS - (FA - (2 * l + 1) / (2 * l) * TS) = (2 * l + 1) ^ 2 / (2 * l * (4 * l + 1)) * TS := by
  field_simp
  ring

end OpenShellCouplingCoefficientsAndThe
